import Mathlib

/-!
# Thickness correction to the distortion of a wafer on a wavy chuck

A linearly elastic wafer of thickness t, isotropic in its plane, lies without friction on a chuck of height A cos kx. Its top face is free, and slopes and strains are small. The amplitudes of displacement, divided by A, and of shear stress, divided by C₄₄A/t, are expanded in powers of ε = kt.

The height above the lower face, divided by t, is z. The elastic ratios are rq = C₁₃/C₃₃ and mq = (C₁₁ − C₁₃²/C₃₃)/C₄₄. U1 = z − 1/2 is the coefficient of ε in the horizontal displacement. Its coefficient of ε³ is (rq − mq)(z²/4 − z³/6) + mq/24.

For a fully isotropic wafer, lam is the first Lamé constant and G the shear modulus, so that C₁₁ = C₃₃ = lam + 2G, C₁₃ = lam and C₄₄ = G.
-/

open Real

namespace ThicknessCorrectionToTheDistortionOf

/-- The ε² coefficient of the vertical displacement, rq·z(1 − z)/2, has the derivative −rq·U1 with respect to z. -/
theorem deriv_vertical_displacement_coefficient (z rq U1 : ℝ) (hz : 0 < z) (hrq : 0 < rq) (eU1 : U1 = z - 1 / 2) :
    deriv (fun z ↦ rq * z * (1 - z) / 2) z = (-rq) * U1 := by
  subst eU1
  have hder : HasDerivAt (fun z ↦ rq * z * (1 - z) / 2) _ z :=
    (((hasDerivAt_id' _).const_mul rq).fun_mul ((hasDerivAt_id' _).const_sub 1)).div_const 2
  rw [hder.deriv]
  ring

/-- The ε³ coefficient of the shear stress, −mq·z(1 − z)/2, has the derivative mq·U1 with respect to z. -/
theorem deriv_shear_stress_coefficient (z mq U1 : ℝ) (hz : 0 < z) (hmq : 0 < mq) (eU1 : U1 = z - 1 / 2) :
    deriv (fun z ↦ (-mq) * z * (1 - z) / 2) z = mq * U1 := by
  subst eU1
  have hder : HasDerivAt (fun z ↦ (-mq) * z * (1 - z) / 2) _ z :=
    (((hasDerivAt_id' _).const_mul (-mq)).fun_mul ((hasDerivAt_id' _).const_sub 1)).div_const 2
  rw [hder.deriv]
  ring

/-- At the top face, z = 1, the ε³ coefficient of the horizontal displacement equals rq/12 − mq/24. -/
theorem horizontal_displacement_correction_at_top_face (mq rq : ℝ) (hmq : 0 < mq) (hrq : 0 < rq) :
    (rq - mq) * (1 ^ 2 / 4 - 1 ^ 3 / 6) + mq / 24 = rq / 12 - mq / 24 := by
  ring

/-- At the midplane, z = 1/2, the ε³ coefficient of the horizontal displacement equals rq/24. -/
theorem horizontal_displacement_correction_at_midplane (mq rq : ℝ) (hmq : 0 < mq) (hrq : 0 < rq) :
    (rq - mq) * ((1 / 2) ^ 2 / 4 - (1 / 2) ^ 3 / 6) + mq / 24 = rq / 24 := by
  ring

/-- For an elastically isotropic wafer with positive lam and G, the combination mq − 2rq equals 2. -/
theorem isotropic_elastic_ratio_combination_eq_two (lam G : ℝ) (hlam : 0 < lam) (hG : 0 < G) :
    (lam + 2 * G - lam ^ 2 / (lam + 2 * G)) / G - 2 * lam / (lam + 2 * G) = 2 := by
  field_simp
  ring

end ThicknessCorrectionToTheDistortionOf
